import Mathlib

/-!
# Cross-talk cluster probabilities on a square microcell lattice

An avalanche-diode array is modelled as a square lattice of microcells. One primary cell fires, far from the edge. Each fired cell in turn makes one attempt on each unfired side neighbour, succeeding independently with probability p, and q = 1 − p. No cell fires twice. P1, P2, P3 and P4 are the probabilities that exactly 1, 2, 3 and 4 cells fire, the primary included. Their formulas come from counting clusters and enter as hypotheses.

Two other models serve for comparison. In a single row of cells, exactly n cells fire with probability n·pⁿ⁻¹·q². In a branching tree whose root makes four attempts and every other member three, the probability of exactly four members is 88p³q¹⁰. The theorems are algebraic identities between these expressions.
-/

open Real

namespace CrossTalkClusterProbabilitiesOnA

/-- With the square-lattice probabilities P1 = q⁴, P2 = 4pq⁶ and P3 = 18p²q⁸, and with P2 nonzero, the ratio P1·P3/P2² equals 9/8, independently of the trigger probability p. -/
theorem lattice_cluster_ratio_eq_nine_eighths (p q P1 P2 P3 : ℝ) (hp : 0 < p) (hne : P2 ^ 2 ≠ 0) (eq : q = 1 - p) (eP1 : P1 = q ^ 4)
    (eP2 : P2 = 4 * p * q ^ 6) (eP3 : P3 = 18 * p ^ 2 * q ^ 8) :
    P1 * P3 / P2 ^ 2 = 9 / 8 := by
  subst eP3 eP2 eP1 eq
  grind

/-- For a single row of cells, the probabilities q², 2pq² and 3p²q² of one, two and three fired cells, together with the remainder 4p³q + p⁴, add up to 1. -/
theorem single_row_probabilities_and_remainder_sum_to_one (p q : ℝ) (hp : 0 < p) (eq : q = 1 - p) :
    q ^ 2 + 2 * p * q ^ 2 + 3 * p ^ 2 * q ^ 2 + 4 * p ^ 3 * q + p ^ 4 = 1 := by
  subst eq
  ring

/-- Let the lattice probability P4 of four fired cells be the sum of 72p³q¹⁰ for the shapes without a loop and 4(4p³q + p⁴)q⁸ for the square block. Then P4 minus the tree value 88p³q¹⁰ equals 4p⁴q⁸(1 + 4q). -/
theorem four_cell_probability_lattice_minus_tree (p q P4 : ℝ) (hp : 0 < p) (eq : q = 1 - p)
    (eP4 : P4 = 72 * p ^ 3 * q ^ 10 + 4 * (4 * p ^ 3 * q + p ^ 4) * q ^ 8) :
    P4 - 88 * p ^ 3 * q ^ 10 = 4 * p ^ 4 * q ^ 8 * (1 + 4 * q) := by
  subst eP4 eq
  ring

end CrossTalkClusterProbabilitiesOnA
